import Mathlib

/-!
# Path resistance of a power bus between clamps

A discharge current enters a uniform power bus at a point between two neighbouring clamps and leaves through the clamps to a common ground. All clamps are equal and conduct; each has a terminal voltage equal to a fixed knee voltage plus Rc times its current. The path resistance is the bus voltage at the entry point minus the knee voltage, divided by the discharge current.

Rc is the clamp resistance, r the bus resistance per length, L the clamp spacing, and x the distance of the entry point from one of the two clamps. In the second theorem, s = r·L is the bus resistance between neighbouring clamps, and RT is the resistance of an infinite row of clamps seen from the terminal of its first clamp, given by its closed formula.
-/

open Real

namespace PathResistanceOfAPowerBus

/-- The path resistance of the two parallel branches, each a piece of bus in series with a clamp, equals its midpoint value Rc/2 + r·L/4 minus a term proportional to the square of the distance x − L/2 from the midpoint. -/
theorem path_resistance_eq_midpoint_value_sub_square (x L r Rc : ℝ) (hx : 0 < x) (hL : 0 < L) (hr : 0 < r) (hRc : 0 < Rc) :
    (Rc + r * x) * (Rc + r * (L - x)) / (2 * Rc + r * L) = Rc / 2 + r * L / 4 - r ^ 2 * (x - L / 2) ^ 2 / (2 * Rc + r * L) := by
  field_simp
  ring

/-- With an infinite row of clamps on each side, the path resistance at the midpoint between two neighbouring clamps, RT/2 + s/4, equals √(s² + 4·s·Rc)/4. -/
theorem midpoint_path_resistance_in_infinite_row (Rc s RT : ℝ) (hRc : 0 < Rc) (hs : 0 < s) (eRT : RT = ((-s) + √(s ^ 2 + 4 * s * Rc)) / 2) :
    RT / 2 + s / 4 = √(s ^ 2 + 4 * s * Rc) / 4 := by
  subst eRT
  ring

end PathResistanceOfAPowerBus
